import Mathlib

/-!
# Pairing attraction and transition temperature in a model hydrogen metal

In a model hydrogen metal with electronic screening and a local field on the protons, longitudinal phonon energies E obey (ħΩ/E)² = a+b·(2k_F/q)², with Ω the proton plasma frequency, q the wave number and k_F the Fermi wave number. The intercept a is λ/μ, the ratio of pairing attraction to Coulomb repulsion. The slope is b = a·x, with x the dimensionless screening parameter. The model gives μ = (x/2)·ln(1+1/x), hence λ = (b/2)·ln(1+a/b).

In the theorems, m denotes the repulsion μ, so λ = a·m. The transition temperature is assumed to obey k_B·T_c = w·exp(−1/(λ−μ*)) for λ > μ*, where μ* = m/(1+m·L), L = ln(E_F/w), E_F is the Fermi energy and w the energy range of the attraction. The exponent ln(E_F/(k_B·T_c)) is then f(L) = L+1/(a·m−m/(1+m·L)).
-/

open Real

namespace PairingAttractionAndTransitionTemperatureIn

/-- For positive intercept a and slope b, the derivative of the attraction λ = (b/2)·ln(1+a/b) with respect to a at fixed b is x/(2(1+x)), where x = b/a. -/
theorem attraction_deriv_wrt_intercept (a b : ℝ) (ha : 0 < a) (hb : 0 < b) :
    deriv (fun a ↦ b / 2 * log (1 + a / b)) a = b / a / (2 * (1 + b / a)) := by
  have hder : HasDerivAt (fun a ↦ b / 2 * log (1 + a / b)) _ a :=
    ((((hasDerivAt_id' _).div_const b).const_add 1).log (by positivity)).const_mul (b / 2)
  rw [hder.deriv]
  field_simp
  ring

/-- For positive intercept a and slope b, the derivative of the attraction λ = (b/2)·ln(1+a/b) with respect to b at fixed a is [ln(1+1/x) − 1/(1+x)]/2, where x = b/a. -/
theorem attraction_deriv_wrt_slope (a b : ℝ) (ha : 0 < a) (hb : 0 < b) :
    deriv (fun b ↦ b / 2 * log (1 + a / b)) b = (log (1 + a / b) - 1 / (1 + b / a)) / 2 := by
  have hder : HasDerivAt (fun b ↦ b / 2 * log (1 + a / b)) _ b :=
    ((hasDerivAt_id' _).div_const 2).fun_mul ((((hasDerivAt_const _ a).fun_div (hasDerivAt_id' _) (by positivity)).const_add 1).log (by positivity))
  rw [hder.deriv]
  field_simp
  ring

/-- At fixed repulsion m and ratio a, the transition-temperature exponent has the derivative f′(L) = 1 − m²/D², where D = m·(a−1) + a·m²·L. This holds for positive m, a and L, with λ ≠ μ* and D ≠ 0. -/
theorem tc_exponent_deriv_wrt_log_energy_ratio (m a L : ℝ) (hm : 0 < m) (ha : 0 < a) (hL : 0 < L) (hne : a * m - m / (1 + m * L) ≠ 0)
    (hne1 : (m * (a - 1) + a * m ^ 2 * L) ^ 2 ≠ 0) :
    deriv (fun L ↦ L + 1 / (a * m - m / (1 + m * L))) L = 1 - m ^ 2 / (m * (a - 1) + a * m ^ 2 * L) ^ 2 := by
  have hder : HasDerivAt (fun L ↦ L + 1 / (a * m - m / (1 + m * L))) _ L :=
    (hasDerivAt_id' _).fun_add ((hasDerivAt_const _ 1).fun_div (((hasDerivAt_const _ m).fun_div (((hasDerivAt_id' _).const_mul m).const_add 1) (by positivity)).const_sub (a * m)) hne)
  rw [hder.deriv]
  field_simp
  ring

/-- At L = (2−a)/(a·m), the transition-temperature exponent f(L) equals (4−a)/(a·m). This holds for positive m and a, provided 1+m·L ≠ 0 and λ ≠ μ* at that L. -/
theorem tc_exponent_value_at_stationary_point (m a : ℝ) (hm : 0 < m) (ha : 0 < a) (hne : a * m - m / (1 + m * ((2 - a) / (a * m))) ≠ 0)
    (hne1 : 1 + m * ((2 - a) / (a * m)) ≠ 0) :
    (2 - a) / (a * m) + 1 / (a * m - m / (1 + m * ((2 - a) / (a * m)))) = (4 - a) / (a * m) := by
  field_simp
  ring

end PairingAttractionAndTransitionTemperatureIn
